import Mathlib

/-!
# Hot wire with an attached fibre and radiation loss

A uniformly Joule-heated wire (length L, cross-section A, perimeter P, conductivity k) runs between two sinks. An unheated fibre (l, A_f, P_f, k_f) joins its midpoint to a third sink. Conduction is steady and one-dimensional, the joint is a point without temperature drop, and sinks and enclosure share one temperature. Radiation loss is linear in the temperature rise, with coefficients h and h_f.

Wire resistances are in units of R_w = L/(kA). b = (L/2)√(hP/(kA)) and g = l√(h_f P_f/(k_f A_f)) are the loss parameters; s is the distance from a wire sink divided by L/2, y that from the joint divided by l. Mb is the midpoint rise of the fibreless wire per total heating power, Rb the midpoint's fall per heat flow extracted there, and r the midpoint rise per heat flow into the fibre.
-/

open Real

namespace HotWireWithAnAttachedFibre

/-- The temperature profile of the heated wire without a fibre has zero slope at the midpoint, s = 1. -/
theorem heated_wire_slope_zero_at_midpoint (b : ℝ) (hb : 0 < b) :
    deriv (fun s ↦ (1 - cosh (b * (1 - s)) / cosh b) / (4 * b ^ 2)) 1 = 0 := by
  have hder : HasDerivAt (fun s ↦ (1 - cosh (b * (1 - s)) / cosh b) / (4 * b ^ 2)) _ 1 :=
    (((((hasDerivAt_id' _).const_sub 1).const_mul b).cosh.div_const (cosh b)).const_sub 1).div_const (4 * b ^ 2)
  rw [hder.deriv]
  norm_num

/-- The profile of the cooling per unit of heat flow extracted at the midpoint has slope 1/4 in s there. -/
theorem cooling_profile_slope_at_midpoint (b : ℝ) (hb : 0 < b) :
    deriv (fun s ↦ sinh (b * s) / (4 * b * cosh b)) 1 = 1 / 4 := by
  have hder : HasDerivAt (fun s ↦ sinh (b * s) / (4 * b * cosh b)) _ 1 :=
    ((hasDerivAt_id' _).const_mul b).sinh.div_const (4 * b * cosh b)
  rw [hder.deriv]
  field_simp

/-- At the midpoint, the profile of the heated wire without a fibre takes the value Mb = (1 − 1/cosh b)/(4b²). -/
theorem heated_wire_midpoint_rise (b Mb : ℝ) (hb : 0 < b) (eMb : Mb = (1 - 1 / cosh b) / (4 * b ^ 2)) :
    (1 - cosh (b * (1 - 1)) / cosh b) / (4 * b ^ 2) = Mb := by
  subst eMb
  norm_num

/-- At the midpoint, the profile of the cooling per unit of extracted heat flow takes the value Rb = tanh b/(4b). -/
theorem cooling_profile_midpoint_value (b Rb : ℝ) (hb : 0 < b) (eRb : Rb = tanh b / (4 * b)) :
    sinh (b * 1) / (4 * b * cosh b) = Rb := by
  subst eRb
  rw [Real.tanh_eq_sinh_div_cosh]
  field_simp

/-- For the fibre profile sinh(g(1 − y))/sinh g, scaled to 1 at the joint, −1 divided by the slope in y at the joint is tanh g/g. This is the fibre's input resistance in units of l/(k_f A_f). -/
theorem fibre_input_resistance_from_profile (g : ℝ) (hg : 0 < g) (hne : deriv (fun y ↦ sinh (g * (1 - y)) / sinh g) 0 ≠ 0) :
    (-1) / deriv (fun y ↦ sinh (g * (1 - y)) / sinh g) 0 = tanh g / g := by
  have hder : HasDerivAt (fun y ↦ sinh (g * (1 - y)) / sinh g) _ 0 :=
    (((hasDerivAt_id' _).const_sub 1).const_mul g).sinh.div_const (sinh g)
  rw [hder.deriv]
  simp only [Real.sinh_eq, Real.cosh_eq, Real.tanh_eq_sinh_div_cosh]
  field_simp
  ring

/-- Two expressions in r for the wire's mean temperature rise without radiation, per total heating power and in units of R_w, are equal. -/
theorem mean_rise_without_radiation_forms_eq (r : ℝ) (hr : 0 < r) :
    1 / 12 - 1 / 64 / (r + 1 / 4) = (1 - 3 / 4 / (1 + 4 * r)) / 12 := by
  field_simp
  ring

end HotWireWithAnAttachedFibre
